import Mathlib

/-!
# Electron diffusion out of the storage well of a pinned photodiode

A pinned photodiode stores electrons in an n layer between two grounded p regions. Consider one junction, with Boltzmann statistics and low injection. In the p region, z is the distance from the depletion edge, n0 is the equilibrium electron density, and dd is the electron diffusion coefficient. The symbol v is the junction voltage, positive in forward bias, divided by the thermal voltage kT/q. Generation and recombination occur only at a boundary at distance ell from the depletion edge, which holds the electron density at n0. At the depletion edge, Boltzmann statistics require the density n0·exp(v). Steady diffusion without recombination makes the density linear in z between these points, and the theorems take this profile as given: n(z) = n0 + n0·(exp(v) − 1)·(1 − z/ell). By Fick's law, the electron flux away from the well is −dd·dn/dz.
-/

open Real

namespace ElectronDiffusionOutOfTheStorage

/-- At the depletion edge, z = 0, the linear electron density profile takes the value n0·exp(v). -/
theorem electron_density_at_depletion_edge (v ell n0 : ℝ) (hell : 0 < ell) (hn0 : 0 < n0) :
    n0 + n0 * (exp v - 1) * (1 - 0 / ell) = n0 * exp v := by
  ring

/-- The diffusion flux −dd·dn/dz of the linear electron density profile equals dd·n0·(exp(v) − 1)/ell at every position z. -/
theorem electron_diffusion_flux_of_linear_profile (z v ell n0 dd : ℝ) (hell : 0 < ell) (hn0 : 0 < n0) (hdd : 0 < dd) :
    (-dd) * deriv (fun z ↦ n0 + n0 * (exp v - 1) * (1 - z / ell)) z = dd * n0 * (exp v - 1) / ell := by
  have hder : HasDerivAt (fun z ↦ n0 + n0 * (exp v - 1) * (1 - z / ell)) _ z :=
    ((((hasDerivAt_id' _).div_const ell).const_sub 1).const_mul (n0 * (exp v - 1))).const_add n0
  rw [hder.deriv]
  ring

end ElectronDiffusionOutOfTheStorage
